import Mathlib

/-!
# Hydrazine temperature matching an ammonia dose in AlN deposition

A growing AlN surface carries methyl ligands bound to aluminium, which a dose of ammonia or hydrazine removes. Removal is irreversible and first order in both the ligand density and the coreactant pressure p, with the Arrhenius rate coefficient A·exp(−E/(RT)). Both doses start from the same ligand density, last equally long and remove the same fraction of ligands.

The surface temperature is ta in the ammonia dose and 1 / (ea / (eh * ta) + lam / eh) in the hydrazine dose. Here ea and eh are the molar barriers for ammonia and hydrazine, each divided by the gas constant R. The symbol lam is the natural logarithm of the ratio of A·p for hydrazine to A·p for ammonia. It is taken as positive, so hydrazine has the larger A·p.
-/

open Real

namespace HydrazineTemperatureMatchingAnAmmoniaDose

/-- The derivative of the hydrazine temperature with respect to lam, at fixed ammonia temperature, is minus the square of the hydrazine temperature divided by eh. -/
theorem deriv_hydrazine_temperature_wrt_log_ratio (ea eh ta lam : ℝ) (hea : 0 < ea) (heh : 0 < eh) (hta : 0 < ta) (hlam : 0 < lam) :
    deriv (fun lam ↦ 1 / (ea / (eh * ta) + lam / eh)) lam = (-(1 / (ea / (eh * ta) + lam / eh)) ^ 2) / eh := by
  have hder : HasDerivAt (fun lam ↦ 1 / (ea / (eh * ta) + lam / eh)) _ lam :=
    (hasDerivAt_const _ 1).fun_div (((hasDerivAt_id' _).div_const eh).const_add (ea / (eh * ta))) (by positivity)
  rw [hder.deriv]
  field_simp
  ring

/-- The derivative of the hydrazine temperature with respect to the ammonia temperature, at fixed lam, is the barrier ratio ea / eh times the square of the ratio of the hydrazine temperature to the ammonia temperature. -/
theorem deriv_hydrazine_temperature_wrt_ammonia_temperature (ea eh ta lam : ℝ) (hea : 0 < ea) (heh : 0 < eh) (hta : 0 < ta) (hlam : 0 < lam) :
    deriv (fun ta ↦ 1 / (ea / (eh * ta) + lam / eh)) ta = ea / eh * (1 / (ea / (eh * ta) + lam / eh) / ta) ^ 2 := by
  have hder : HasDerivAt (fun ta ↦ 1 / (ea / (eh * ta) + lam / eh)) _ ta :=
    (hasDerivAt_const _ 1).fun_div (((hasDerivAt_const _ ea).fun_div ((hasDerivAt_id' _).const_mul eh) (by positivity)).add_const (lam / eh)) (by positivity)
  rw [hder.deriv]
  field_simp
  ring

end HydrazineTemperatureMatchingAnAmmoniaDose
